import Mathlib

/-!
# Thermal reversal of a perpendicular free layer under a subcritical spin-polarized current

A single-domain perpendicular free layer has unit magnetization with easy-axis component z (also written x), saturation magnetization times volume MV, anisotropy field Bs in tesla, Gilbert damping al and gyromagnetic ratio gs. Without applied field, it feels a damping-like spin torque and white field noise at thermal energy kT. With ii the current over its critical value and ns = al·gs·Bs/(1+al²), the noise-free drift of z is ns(1−z²)(z−ii). Ds = MV·Bs/(2kT) is the thermal stability factor, wz = exp[Ds(z−ii)²] the unnormalized stationary density. For ii < 1, the barrier from z = 1, in units of kT, is σ = Ds(1−ii)². Put s = (z−ii)/(1−ii); rsym and rr denote r = (1−ii)/(1+ii). For large σ, the inverse escape rate is proportional to a well integral times a barrier integral of exp(−σs²)h(s), where h(s) = 1/[(1−s)(1+rs)]. Their leading relative corrections, 1/(2σ) and (1−r+r²)/(2σ), sum to C/σ.
-/

open Real

namespace ThermalReversalOfAPerpendicularFree

/-- At the stored state z = 1, the noise-free drift has slope −2·ns·(1−ii) with respect to z. -/
theorem drift_slope_at_stored_pole (ii ns : ℝ) (hii : 0 < ii) (hns : 0 < ns) :
    deriv (fun x ↦ ns * (1 - x ^ 2) * (x - ii)) 1 = (-2) * ns * (1 - ii) := by
  have hder : HasDerivAt (fun x ↦ ns * (1 - x ^ 2) * (x - ii)) _ 1 :=
    ((((hasDerivAt_id' _).fun_pow 2).const_sub 1).const_mul ns).fun_mul ((hasDerivAt_id' _).sub_const ii)
  rw [hder.deriv]
  ring

/-- At the reversed state z = −1, the noise-free drift has slope −2·ns·(1+ii) with respect to z. -/
theorem drift_slope_at_reversed_pole (ii ns : ℝ) (hii : 0 < ii) (hns : 0 < ns) :
    deriv (fun x ↦ ns * (1 - x ^ 2) * (x - ii)) (-1) = (-2) * ns * (1 + ii) := by
  have hder : HasDerivAt (fun x ↦ ns * (1 - x ^ 2) * (x - ii)) _ (-1) :=
    ((((hasDerivAt_id' _).fun_pow 2).const_sub 1).const_mul ns).fun_mul ((hasDerivAt_id' _).sub_const ii)
  rw [hder.deriv]
  ring

/-- At the barrier top z = ii, the noise-free drift has slope ns·(1−ii²) with respect to z. -/
theorem drift_slope_at_barrier_top (ii ns : ℝ) (hii : 0 < ii) (hns : 0 < ns) :
    deriv (fun x ↦ ns * (1 - x ^ 2) * (x - ii)) ii = ns * (1 - ii ^ 2) := by
  have hder : HasDerivAt (fun x ↦ ns * (1 - x ^ 2) * (x - ii)) _ ii :=
    ((((hasDerivAt_id' _).fun_pow 2).const_sub 1).const_mul ns).fun_mul ((hasDerivAt_id' _).sub_const ii)
  rw [hder.deriv]
  ring

/-- For the noise strength Q = al·kT/(gs·MV), the diffusion constant Q·gs²/(1+al²) equals ns/(2Ds), with ns and Ds written out in the parameters of the layer. -/
theorem diffusion_constant_from_noise_strength (al gs Bs MV kT : ℝ) (hal : 0 < al) (hgs : 0 < gs) (hBs : 0 < Bs) (hMV : 0 < MV)
    (hkT : 0 < kT) :
    al * kT / (gs * MV) * gs ^ 2 / (1 + al ^ 2) = al * gs * Bs / (1 + al ^ 2) / (2 * MV * Bs / (2 * kT)) := by
  field_simp

/-- For z > 0, the diffusion constant ns/(2Ds) times the z-derivative of the stationary density exp[Ds(z−ii)²] equals the drift term ns·(z−ii)·wz. -/
theorem stationary_density_balances_drift_and_diffusion (z ii ns Ds wz : ℝ) (hz : 0 < z) (hii : 0 < ii) (hns : 0 < ns) (hDs : 0 < Ds)
    (ewz : wz = exp (Ds * (z - ii) ^ 2)) :
    ns / (2 * Ds) * deriv (fun z ↦ exp (Ds * (z - ii) ^ 2)) z = ns * (z - ii) * wz := by
  subst ewz
  have hder : HasDerivAt (fun z ↦ exp (Ds * (z - ii) ^ 2)) _ z :=
    ((((hasDerivAt_id' _).sub_const ii).fun_pow 2).const_mul Ds).exp
  rw [hder.deriv]
  field_simp
  ring

/-- With z = ii + (1−ii)s, the factor 1−z² equals (1−ii²)(1−s)(1+rsym·s). -/
theorem one_sub_z_sq_in_scaled_coordinate (s ii rsym : ℝ) (hii : 0 < ii) (ersym : rsym = (1 - ii) / (1 + ii)) :
    1 - (ii + (1 - ii) * s) ^ 2 = (1 - ii ^ 2) * (1 - s) * (1 + rsym * s) := by
  subst ersym
  field_simp
  ring

/-- At the barrier top s = 0, the factor h(s) of the barrier integrand has derivative 1−rr with respect to s. -/
theorem barrier_integrand_factor_slope_at_top (rr : ℝ) (hrr : 0 < rr) (hne : (1 - 0) * (1 + rr * 0) ≠ 0) :
    deriv (fun s ↦ 1 / ((1 - s) * (1 + rr * s))) 0 = 1 - rr := by
  have hder : HasDerivAt (fun s ↦ 1 / ((1 - s) * (1 + rr * s))) _ 0 :=
    (hasDerivAt_const _ 1).fun_div (((hasDerivAt_id' _).const_sub 1).fun_mul (((hasDerivAt_id' _).const_mul rr).const_add 1)) (by positivity)
  rw [hder.deriv]
  ring

/-- The coefficients of 1/σ from the well integral, 1/2, and from the barrier integral, (1−rsym+rsym²)/2, add up to 1 − ii(1−ii)/(1+ii)². -/
theorem sum_of_well_and_barrier_correction_coefficients (ii rsym : ℝ) (hii : 0 < ii) (ersym : rsym = (1 - ii) / (1 + ii)) :
    1 / 2 + (1 - rsym + rsym ^ 2) / 2 = 1 - ii * (1 - ii) / (1 + ii) ^ 2 := by
  subst ersym
  field_simp
  ring

/-- The correction coefficient C = 1 − rsym(1−rsym)/2, expressed in the reduced current, equals 1 − ii(1−ii)/(1+ii)². -/
theorem correction_coefficient_in_reduced_current (ii rsym : ℝ) (hii : 0 < ii) (ersym : rsym = (1 - ii) / (1 + ii)) :
    1 - rsym * (1 - rsym) / 2 = 1 - ii * (1 - ii) / (1 + ii) ^ 2 := by
  subst ersym
  field_simp
  ring

end ThermalReversalOfAPerpendicularFree
